import Mathlib

/-!
# Stress in a CoSi₂ film that relaxes while it forms

A CoSi₂ film forms isothermally on a thick substrate that holds its total in-plane strain at zero. Strains are small, and the equal biaxial stress σ (tension positive) is zero at time t = 0. The transformed fraction is X = 1 − exp(−kt), the stress-free linear strain is eX (e < 0 for shrinkage), and the viscous strain v follows the Maxwell law dv/dt = σ/(Mτ). The biaxial modulus M, full misfit e, rate constant k and relaxation time τ are constant. Differentiating σ/M + eX + v = 0 gives dσ/dt + σ/τ = −Mek exp(−kt).

In the theorems, u = kt is the dimensionless time, r = 1/(kτ) is the ratio of relaxation rate to transformation rate, and gs stands for the dimensionless stress σ/(−Me). In these variables the stress equation reads d(gs)/du + r·gs = exp(−u).
-/

open Real

namespace StressInACosiFilmThat

/-- For u > 0, r > 0 and r ≠ 1, the dimensionless stress gs = (exp(−u) − exp(−ru))/(r − 1) satisfies d(gs)/du + r·gs = exp(−u). -/
theorem stress_solution_satisfies_relaxation_equation (u r gs : ℝ) (hu : 0 < u) (hr : 0 < r) (hne : r - 1 ≠ 0)
    (egs : gs = (exp (-u) - exp ((-r) * u)) / (r - 1)) :
    deriv (fun u ↦ (exp (-u) - exp ((-r) * u)) / (r - 1)) u + r * gs = exp (-u) := by
  subst egs
  have hder : HasDerivAt (fun u ↦ (exp (-u) - exp ((-r) * u)) / (r - 1)) _ u :=
    ((hasDerivAt_id' _).fun_neg.exp.fun_sub ((hasDerivAt_id' _).const_mul (-r)).exp).div_const (r - 1)
  rw [hder.deriv]
  field_simp
  ring

/-- For r > 0 and r ≠ 1, the dimensionless stress (exp(−u) − exp(−ru))/(r − 1) is zero at the start of the anneal, u = 0. -/
theorem stress_solution_starts_at_zero (r : ℝ) (hr : 0 < r) (hne : r - 1 ≠ 0) :
    (exp (-0) - exp ((-r) * 0)) / (r - 1) = 0 := by
  ring

end StressInACosiFilmThat
